import Mathlib

/-!
# Read delay of a memory block as a function of its shape at fixed capacity

A memory block holds N cells in X columns and N/X rows, with X treated as continuous. The word line is a distributed RC line driven by a voltage step, and its farthest cell turns on after the delay aX². That cell then discharges its bit line at constant current, which takes bN/X, where b is the time to remove the charge per row needed for sensing. The read delay is T = aX² + bN/X, with a and b independent of the shape. It has its least value T₀ at X₀ = (bN/(2a))^(1/3). The symbol xi is X/X₀, in terms of which T/T₀ = (xi² + 2/xi)/3. In a variant, the row driver first takes a preparation time pX, where p is the time per column, so the whole row delay is aX² + pX. All quantities are positive reals.
-/

open Real

namespace ReadDelayOfAMemoryBlock

/-- At fixed capacity N, the derivative of the read delay aX² + bN/X with respect to the number of columns X is 2aX − bN/X². -/
theorem read_delay_deriv_wrt_columns (a b N X : ℝ) (ha : 0 < a) (hb : 0 < b) (hN : 0 < N) (hX : 0 < X) :
    deriv (fun X ↦ a * X ^ 2 + b * N / X) X = 2 * a * X - b * N / X ^ 2 := by
  have hder : HasDerivAt (fun X ↦ a * X ^ 2 + b * N / X) _ X :=
    (((hasDerivAt_id' _).fun_pow 2).const_mul a).fun_add ((hasDerivAt_const _ (b * N)).fun_div (hasDerivAt_id' _) (by positivity))
  rw [hder.deriv]
  ring

/-- The relative delay (xi² + 2/xi)/3 equals 1 plus the excess (xi − 1)²(xi + 2)/(3·xi). -/
theorem relative_delay_eq_one_add_factored_excess (xi : ℝ) (hxi : 0 < xi) :
    (xi ^ 2 + 2 / xi) / 3 = 1 + (xi - 1) ^ 2 * (xi + 2) / (3 * xi) := by
  field_simp
  ring

/-- With the preparation time included, X times the derivative of the delay aX² + pX + bN/X with respect to X, at fixed N, equals 2aX² + pX − bN/X. -/
theorem columns_mul_delay_deriv_with_preparation_time (a b N X p : ℝ) (ha : 0 < a) (hb : 0 < b) (hN : 0 < N) (hX : 0 < X) (hp : 0 < p) :
    X * deriv (fun X ↦ a * X ^ 2 + p * X + b * N / X) X = 2 * a * X ^ 2 + p * X - b * N / X := by
  have hder : HasDerivAt (fun X ↦ a * X ^ 2 + p * X + b * N / X) _ X :=
    ((((hasDerivAt_id' _).fun_pow 2).const_mul a).fun_add ((hasDerivAt_id' _).const_mul p)).fun_add ((hasDerivAt_const _ (b * N)).fun_div (hasDerivAt_id' _) (by positivity))
  rw [hder.deriv]
  field_simp
  ring

/-- The expression 2aX² + pX, which is the bit-line delay when X is optimal with the preparation time included, divided by the whole row delay aX² + pX equals 1 + aX/(aX + p). -/
theorem ratio_to_row_delay_eq_one_add_fraction (a X p : ℝ) (ha : 0 < a) (hX : 0 < X) (hp : 0 < p) :
    (2 * a * X ^ 2 + p * X) / (a * X ^ 2 + p * X) = 1 + a * X / (a * X + p) := by
  field_simp
  ring

end ReadDelayOfAMemoryBlock
